import Mathlib

/-!
# Born charge and spurious acoustic dispersion in a truncated diamond-lattice model

In a diamond-lattice crystal, a static dielectric matrix truncated to the {111} shell, or to {111} and {220}, screens the ions. Its head is hh, its {111} wing wa, its diagonal body elements ba ({111}) and bb ({220}). With ionic charge zz in units of e and normalised {111} ionic source pa, the Born charge is Zx = zz − wa·pa/ba and the electronic dielectric constant ey = hh − wa²/ba.

A nonzero Zx gives longitudinal acoustic phonons a spurious angular frequency om. With static carriers of Debye wavenumber kk, the model dispersion is ω² = om²q²/(q² + kk²) + vv²q², where vv is the regular sound speed and qq = om/vv.

For two shells with coupling t, s = (ba − 1)(bb − 1) − t²; in the dispersion, s = q². The variable y is 1/ba for the charge and 1/q² for the dispersion.
-/

open Real

namespace BornChargeAndSpuriousAcousticDispersion

/-- The derivative of Zx²/ey with respect to the body element ba, with head, wing, ionic charge and source held fixed, is (2·Zx·wa·pa/ey − Zx²·wa²/ey²)/ba². -/
theorem deriv_born_charge_sq_div_dielectric_constant_wrt_body (hh wa ba zz pa Zx ey : ℝ) (hhh : 0 < hh) (hwa : 0 < wa) (hba : 0 < ba) (hzz : 0 < zz)
    (hpa : 0 < pa) (hne : hh - wa ^ 2 / ba ≠ 0) (hne1 : ey ≠ 0) (hne2 : ey ^ 2 ≠ 0)
    (eZx : Zx = zz - wa * pa / ba) (eey : ey = hh - wa ^ 2 / ba) :
    deriv (fun ba ↦ (zz - wa * pa / ba) ^ 2 / (hh - wa ^ 2 / ba)) ba = (2 * Zx * wa * pa / ey - Zx ^ 2 * wa ^ 2 / ey ^ 2) / ba ^ 2 := by
  subst eey eZx
  have hder : HasDerivAt (fun ba ↦ (zz - wa * pa / ba) ^ 2 / (hh - wa ^ 2 / ba)) _ ba :=
    ((((hasDerivAt_const _ (wa * pa)).fun_div (hasDerivAt_id' _) (by positivity)).const_sub zz).fun_pow 2).fun_div (((hasDerivAt_const _ (wa ^ 2)).fun_div (hasDerivAt_id' _) (by positivity)).const_sub hh) hne
  rw [hder.deriv]
  grind

/-- The derivative of Zx²/ey with respect to the inverse body element 1/ba, taken at 1/ba = 0, is (zz²/hh)·(wa²/hh − 2·wa·pa/zz). -/
theorem deriv_born_charge_sq_div_dielectric_constant_wrt_inverse_body_at_zero (hh wa zz pa : ℝ) (hhh : 0 < hh) (hwa : 0 < wa) (hzz : 0 < zz) (hpa : 0 < pa)
    (hne : hh - wa ^ 2 * 0 ≠ 0) :
    deriv (fun y ↦ (zz - wa * pa * y) ^ 2 / (hh - wa ^ 2 * y)) 0 = zz ^ 2 / hh * (wa ^ 2 / hh - 2 * wa * pa / zz) := by
  have hder : HasDerivAt (fun y ↦ (zz - wa * pa * y) ^ 2 / (hh - wa ^ 2 * y)) _ 0 :=
    ((((hasDerivAt_id' _).const_mul (wa * pa)).const_sub zz).fun_pow 2).fun_div (((hasDerivAt_id' _).const_mul (wa ^ 2)).const_sub hh) (by positivity)
  rw [hder.deriv]
  field_simp
  ring

/-- When the squared coupling t² of the two shells lies s below (ba − 1)(bb − 1), the determinant ba·bb − t² of the two-channel body equals ba + bb − 1 + s. -/
theorem two_shell_body_determinant_from_coupling_bound (ba bb s : ℝ) (hba : 0 < ba) (hbb : 0 < bb) (hs : 0 < s) :
    ba * bb - ((ba - 1) * (bb - 1) - s) = ba + bb - 1 + s := by
  ring

/-- The derivative of the inverse determinant 1/(ba + bb − 1 + s) with respect to s, taken at the coupling bound s = 0, is −1/(ba + bb − 1)². -/
theorem deriv_inverse_two_shell_determinant_at_coupling_bound (ba bb : ℝ) (hba : 0 < ba) (hbb : 0 < bb) (hne : ba + bb - 1 + 0 ≠ 0)
    (hne1 : (ba + bb - 1) ^ 2 ≠ 0) :
    deriv (fun s ↦ 1 / (ba + bb - 1 + s)) 0 = (-1) / (ba + bb - 1) ^ 2 := by
  have hder : HasDerivAt (fun s ↦ 1 / (ba + bb - 1 + s)) _ 0 :=
    (hasDerivAt_const _ 1).fun_div ((hasDerivAt_id' _).const_add (ba + bb - 1)) (by positivity)
  rw [hder.deriv]
  ring

/-- The derivative of the phase velocity ω/q with respect to q², taken at q² = 0, is −om²/(2·v₀·kk⁴), where v₀ = √(vv² + om²/kk²) is the long-wave slope. -/
theorem deriv_phase_velocity_wrt_wavenumber_sq_at_zero (kk om vv : ℝ) (hkk : 0 < kk) (hom : 0 < om) (hvv : 0 < vv) (hne : 0 + kk ^ 2 ≠ 0) :
    deriv (fun s ↦ √(om ^ 2 / (s + kk ^ 2) + vv ^ 2)) 0 = (-om ^ 2) / (2 * √(vv ^ 2 + om ^ 2 / kk ^ 2) * kk ^ 4) := by
  have hder : HasDerivAt (fun s ↦ √(om ^ 2 / (s + kk ^ 2) + vv ^ 2)) _ 0 :=
    (((hasDerivAt_const _ (om ^ 2)).fun_div ((hasDerivAt_id' _).add_const (kk ^ 2)) (by positivity)).add_const (vv ^ 2)).sqrt (by positivity)
  rw [hder.deriv]
  ring

/-- The derivative of the ratio ω/(vv·q) with respect to 1/q², taken at 1/q² = 0, is qq²/2. -/
theorem deriv_relative_phase_velocity_wrt_inverse_wavenumber_sq_at_zero (kk qq : ℝ) (hkk : 0 < kk) (hqq : 0 < qq) (hne : 1 + kk ^ 2 * 0 ≠ 0) :
    deriv (fun y ↦ √(1 + qq ^ 2 * y / (1 + kk ^ 2 * y))) 0 = qq ^ 2 / 2 := by
  have hder : HasDerivAt (fun y ↦ √(1 + qq ^ 2 * y / (1 + kk ^ 2 * y))) _ 0 :=
    ((((hasDerivAt_id' _).const_mul (qq ^ 2)).fun_div (((hasDerivAt_id' _).const_mul (kk ^ 2)).const_add 1) (by positivity)).const_add 1).sqrt (by positivity)
  rw [hder.deriv]
  norm_num

end BornChargeAndSpuriousAcousticDispersion
